import Mathlib

/-!
# Evaporation into saturated vapour: slopes of the equilibrium pressure and of the Schrage prefactor

A liquid evaporates into its pure, ideal, saturated vapour of temperature T0, pressure ps and mass density rhos = ps/(rs·T0), where rs = R/M is the specific gas constant. The liquid has density rl, surface temperature Ts and pressure ps − Ps, so Ps is the suction. The latent heat per unit mass, hs, is held constant. The pressure of a vapour at Ts in equilibrium with this liquid is taken to be

pₑ(Ts, Ps) = ps·exp[(hs/rs)(1/T0 − 1/Ts) − Ps/(rl·rs·Ts)].

This form is a premise of the theorems. In the Schrage model, the accommodation coefficient aa is the fraction of striking molecules that condense (0 < aa ≤ 1). To first order in the vapour's drift velocity, the net mass flux is the prefactor 2·aa/(2 − aa) times the one-way flux of a resting vapour at (Ts, pₑ) minus that at (T0, ps).
-/

open Real

namespace EvaporationIntoSaturatedVapourSlopesOf

/-- At zero suction, the derivative of the equilibrium pressure with respect to the surface temperature Ts, taken at Ts = T0, is rhos·hs/T0. -/
theorem equilibrium_pressure_slope_in_temperature (ps hs rs T0 rl rhos : ℝ) (hps : 0 < ps) (hhs : 0 < hs) (hrs : 0 < rs) (hT0 : 0 < T0)
    (hrl : 0 < rl) (erhos : rhos = ps / (rs * T0)) :
    deriv (fun Ts ↦ ps * exp (hs / rs * (1 / T0 - 1 / Ts) - 0 / (rl * rs * Ts))) T0 = rhos * hs / T0 := by
  subst erhos
  have hder : HasDerivAt (fun Ts ↦ ps * exp (hs / rs * (1 / T0 - 1 / Ts) - 0 / (rl * rs * Ts))) _ T0 :=
    (((((hasDerivAt_const _ 1).fun_div (hasDerivAt_id' _) (by positivity)).const_sub (1 / T0)).const_mul (hs / rs)).fun_sub ((hasDerivAt_const _ 0).fun_div ((hasDerivAt_id' _).const_mul (rl * rs)) (by positivity))).exp.const_mul ps
  rw [hder.deriv]
  simp
  ring

/-- With the surface at the vapour temperature T0, the derivative of the equilibrium pressure with respect to the suction Ps, taken at Ps = 0, is −rhos/rl, minus the ratio of vapour density to liquid density. -/
theorem equilibrium_pressure_slope_in_suction (ps hs rs T0 rl rhos : ℝ) (hps : 0 < ps) (hhs : 0 < hs) (hrs : 0 < rs) (hT0 : 0 < T0)
    (hrl : 0 < rl) (erhos : rhos = ps / (rs * T0)) :
    deriv (fun Ps ↦ ps * exp (hs / rs * (1 / T0 - 1 / T0) - Ps / (rl * rs * T0))) 0 = (-rhos) / rl := by
  subst erhos
  have hder : HasDerivAt (fun Ps ↦ ps * exp (hs / rs * (1 / T0 - 1 / T0) - Ps / (rl * rs * T0))) _ 0 :=
    (((hasDerivAt_id' _).div_const (rl * rs * T0)).const_sub (hs / rs * (1 / T0 - 1 / T0))).exp.const_mul ps
  rw [hder.deriv]
  simp
  ring

/-- For positive aa ≠ 2, the derivative of the Schrage prefactor 2·aa/(2 − aa) with respect to the accommodation coefficient aa is 4/(2 − aa)². -/
theorem schrage_prefactor_derivative (aa : ℝ) (haa : 0 < aa) (hne : 2 - aa ≠ 0) (hne1 : (2 - aa) ^ 2 ≠ 0) :
    deriv (fun aa ↦ 2 * aa / (2 - aa)) aa = 4 / (2 - aa) ^ 2 := by
  have hder : HasDerivAt (fun aa ↦ 2 * aa / (2 - aa)) _ aa :=
    ((hasDerivAt_id' _).const_mul 2).fun_div ((hasDerivAt_id' _).const_sub 2) hne
  rw [hder.deriv]
  ring

/-- At zero suction and any positive surface temperature Ts, the derivative of the equilibrium pressure with respect to Ts, divided by that pressure, is hs/(rs·Ts²). -/
theorem equilibrium_pressure_log_derivative_in_temperature (ps hs rs T0 Ts rl : ℝ) (hps : 0 < ps) (hhs : 0 < hs) (hrs : 0 < rs) (hT0 : 0 < T0)
    (hTs : 0 < Ts) (hrl : 0 < rl) :
    deriv (fun Ts ↦ ps * exp (hs / rs * (1 / T0 - 1 / Ts) - 0 / (rl * rs * Ts))) Ts / (ps * exp (hs / rs * (1 / T0 - 1 / Ts) - 0 / (rl * rs * Ts))) = hs / (rs * Ts ^ 2) := by
  have hder : HasDerivAt (fun Ts ↦ ps * exp (hs / rs * (1 / T0 - 1 / Ts) - 0 / (rl * rs * Ts))) _ Ts :=
    (((((hasDerivAt_const _ 1).fun_div (hasDerivAt_id' _) (by positivity)).const_sub (1 / T0)).const_mul (hs / rs)).fun_sub ((hasDerivAt_const _ 0).fun_div ((hasDerivAt_id' _).const_mul (rl * rs)) (by positivity))).exp.const_mul ps
  rw [hder.deriv]
  field_simp
  ring

end EvaporationIntoSaturatedVapourSlopesOf
